import Mathlib

/-!
# Sensitivity of the drain-barrier coefficient of a gain cell to measured discharge times

A storage node of constant capacitance discharges only through its write transistor, at constant temperature. The node voltage is far above the thermal voltage, and the leakage is exponential in the node voltage and in the hold gate voltage. The constant drain-barrier coefficient g says how strongly the node voltage acts: its rise by dV changes the leakage as a rise of the hold gate voltage by g·dV does.

D1x and D2x are the durations of two successive falls of the node by the same voltage step δ, at one hold gate voltage. Dbx is the duration of the first of these falls when the hold gate voltage is higher by Δ. Gx = ln(D2x/D1x)/ln(D1x/Dbx) is the drain-barrier coefficient multiplied by δ/Δ, so g = (Δ/δ)·Gx.
-/

open Real

namespace SensitivityOfTheDrainBarrierCoefficient

/-- The relative change of Gx per relative change of D1x, with D2x and Dbx held fixed, is −1/ln(D2x/D1x) − 1/ln(D1x/Dbx) to first order. -/
theorem relative_sensitivity_to_first_duration (D1x D2x Dbx Gx : ℝ) (hD1x : 0 < D1x) (hD2x : 0 < D2x) (hDbx : 0 < Dbx)
    (hne : log (D1x / Dbx) ≠ 0) (hne1 : Gx ≠ 0) (hne2 : log (D2x / D1x) ≠ 0)
    (eGx : Gx = log (D2x / D1x) / log (D1x / Dbx)) :
    D1x * deriv (fun D1x ↦ log (D2x / D1x) / log (D1x / Dbx)) D1x / Gx = (-1) / log (D2x / D1x) - 1 / log (D1x / Dbx) := by
  subst eGx
  have hder : HasDerivAt (fun D1x ↦ log (D2x / D1x) / log (D1x / Dbx)) _ D1x :=
    (((hasDerivAt_const _ D2x).fun_div (hasDerivAt_id' _) (by positivity)).log (by positivity)).fun_div (((hasDerivAt_id' _).div_const Dbx).log (by positivity)) hne
  rw [hder.deriv]
  field_simp
  ring

/-- The relative change of Gx per relative change of D2x, with D1x and Dbx held fixed, is 1/ln(D2x/D1x) to first order. -/
theorem relative_sensitivity_to_second_duration (D1x D2x Dbx Gx : ℝ) (hD1x : 0 < D1x) (hD2x : 0 < D2x) (hDbx : 0 < Dbx)
    (hne : log (D1x / Dbx) ≠ 0) (hne1 : Gx ≠ 0) (hne2 : log (D2x / D1x) ≠ 0)
    (eGx : Gx = log (D2x / D1x) / log (D1x / Dbx)) :
    D2x * deriv (fun D2x ↦ log (D2x / D1x) / log (D1x / Dbx)) D2x / Gx = 1 / log (D2x / D1x) := by
  subst eGx
  have hder : HasDerivAt (fun D2x ↦ log (D2x / D1x) / log (D1x / Dbx)) _ D2x :=
    (((hasDerivAt_id' _).div_const D1x).log (by positivity)).div_const (log (D1x / Dbx))
  rw [hder.deriv]
  field_simp

/-- The relative change of Gx per relative change of Dbx, the duration at the higher hold gate voltage, is 1/ln(D1x/Dbx) to first order, with D1x and D2x held fixed. -/
theorem relative_sensitivity_to_raised_hold_duration (D1x D2x Dbx Gx : ℝ) (hD1x : 0 < D1x) (hD2x : 0 < D2x) (hDbx : 0 < Dbx)
    (hne : log (D1x / Dbx) ≠ 0) (hne1 : Gx ≠ 0)
    (eGx : Gx = log (D2x / D1x) / log (D1x / Dbx)) :
    Dbx * deriv (fun Dbx ↦ log (D2x / D1x) / log (D1x / Dbx)) Dbx / Gx = 1 / log (D1x / Dbx) := by
  subst eGx
  have hder : HasDerivAt (fun Dbx ↦ log (D2x / D1x) / log (D1x / Dbx)) _ Dbx :=
    (hasDerivAt_const _ (log (D2x / D1x))).fun_div (((hasDerivAt_const _ D1x).fun_div (hasDerivAt_id' _) (by positivity)).log (by positivity)) hne
  rw [hder.deriv]
  grind

end SensitivityOfTheDrainBarrierCoefficient
